import Mathlib

/-!
# Avalanche trigger probabilities in a single-photon avalanche diode

In an avalanche diode, electrons drift towards +x and holes towards −x, creating pairs with ionisation coefficients α and β. The field is fixed, and carriers act independently and without memory. Pe, Ph and Pp are the probabilities that an electron, a hole or a pair starting at x triggers an unending avalanche, so 1 − Pp = (1 − Pe)(1 − Ph).

In the first theorem, dx is a short path element, al is α(x), pe is Pe(x + dx) and pp is Pp(x).

The second concerns constant α > β above breakdown, where s = −ln(1 − Pp) obeys s′ = −(α − β)(1 − e^(−s)). There z is the position x measured from the electrons' entry edge, dd is α − β, and cc is e^(a₀) − 1, with a₀ = s(0) = −ln(1 − Pe(0)) > 0.
-/

open Real

namespace AvalancheTriggerProbabilitiesInASingle

/-- The probability that an electron creates no pair in dx and then fails to trigger, plus the probability that it creates one and both it and the pair fail, equals (1 − Pe(x + dx))(1 − α Pp dx). Both contributions are written to first order in dx. -/
theorem electron_failure_probability_factorises (pe pp al dx : ℝ) (hpe : 0 < pe) (hpp : 0 < pp) (hal : 0 < al) (hdx : 0 < dx) :
    (1 - al * dx) * (1 - pe) + al * dx * (1 - pe) * (1 - pp) = (1 - pe) * (1 - al * pp * dx) := by
  ring

/-- The function s(x) = ln(1 + E(x)), with E(x) = (e^(a₀) − 1) e^(−(α − β)x), has the derivative −(α − β)(1 − 1/(1 + E(x))) at every x > 0. This is the uniform-field equation s′ = −(α − β)(1 − e^(−s)). -/
theorem uniform_field_profile_solves_trigger_equation (z cc dd : ℝ) (hz : 0 < z) (hcc : 0 < cc) (hdd : 0 < dd) :
    deriv (fun z ↦ log (1 + cc * exp ((-dd) * z))) z = (-dd) * (1 - 1 / (1 + cc * exp ((-dd) * z))) := by
  have hder : HasDerivAt (fun z ↦ log (1 + cc * exp ((-dd) * z))) _ z :=
    ((((hasDerivAt_id' _).const_mul (-dd)).exp.const_mul cc).const_add 1).log (by positivity)
  rw [hder.deriv]
  field_simp
  ring

end AvalancheTriggerProbabilitiesInASingle
